import Mathlib

/-!
# Charge variance of a dust grain in a plasma: sensitivity to the capture-rate ratio and comparison with a Poisson distribution

A spherical grain of radius a collects Maxwellian electrons and singly charged positive ions through independent, orbit-limited captures. Ta and Tb are the electron and ion temperatures in energy units. R > 1 is the ratio of electron to ion capture rates for an uncharged grain. The rates balance at Z₀ excess electrons, where the electron barrier is ws = Z₀ε, with ε = e²/(4πε₀a). Define z = ws/Ta, th = Tb/Ta, us = th+z and p = us/(1+us).

The following relations are taken as given. The balance condition is ln R = z + ln((th+z)/th). To leading order in large Ω = Ta/ε, the number of excess electrons has mean Z₀ and variance Ωp, so its variance-to-mean ratio is Ta(Tb+ws)/[ws(Ta+Tb+ws)].
-/

open Real

namespace ChargeVarianceOfADustGrain

/-- At fixed temperature ratio th, the reciprocal of the derivative of ln R = z + ln((th+z)/th) with respect to the scaled barrier z equals (th+z)/(1+th+z), which is p. The derivative is assumed to be nonzero. -/
theorem reciprocal_slope_of_log_rate_ratio_eq_scaled_variance (z th : ℝ) (hz : 0 < z) (hth : 0 < th)
    (hne : deriv (fun z ↦ z + log ((th + z) / th)) z ≠ 0) :
    1 / deriv (fun z ↦ z + log ((th + z) / th)) z = (th + z) / (1 + th + z) := by
  have hder : HasDerivAt (fun z ↦ z + log ((th + z) / th)) _ z :=
    (hasDerivAt_id' _).fun_add ((((hasDerivAt_id' _).const_add th).div_const th).log (by positivity))
  rw [hder.deriv]
  field_simp
  ring

/-- For us > 0, the scaled variance p = us/(1+us), multiplied by the derivative of ln p with respect to us, equals (1−p)². -/
theorem scaled_variance_mul_log_slope_eq_complement_sq (us : ℝ) (hus : 0 < us) :
    us / (1 + us) * deriv (fun us ↦ log (us / (1 + us))) us = (1 - us / (1 + us)) ^ 2 := by
  have hder : HasDerivAt (fun us ↦ log (us / (1 + us))) _ us :=
    ((hasDerivAt_id' _).fun_div ((hasDerivAt_id' _).const_add 1) (by positivity)).log (by positivity)
  rw [hder.deriv]
  field_simp
  ring

/-- The denominator ws(Ta+Tb+ws) of the variance-to-mean ratio minus its numerator Ta(Tb+ws) equals ws(Tb+ws) − Ta·Tb. -/
theorem variance_to_mean_denominator_sub_numerator (ws Ta Tb : ℝ) (hws : 0 < ws) (hTa : 0 < Ta) (hTb : 0 < Tb) :
    ws * (Ta + Tb + ws) - Ta * (Tb + ws) = ws * (Tb + ws) - Ta * Tb := by
  ring

end ChargeVarianceOfADustGrain
